import Mathlib

/-!
# Polynomial identities for the message error of Gallager A decoding of LDPC codes

Gallager A decoding of a regular (v,c) LDPC code (v checks per bit, c bits per check) starts from bits misread independently with probability p; r = 1−2p. A bit sends its read value unless all v−1 other checks oppose it. On a tree, if bit messages are wrong with probability x, a check message is wrong with probability q = (1−y)/2, where y = (1−2x)^(c−1). The next bit message is wrong with probability

f(x;p) = p − p((1+y)/2)^(v−1) + (1−p)((1−y)/2)^(v−1).

f4 and f48 denote f for the (3,4) and (4,8) codes. For (3,4), a first-round message depends on seven bits: a root and three leaves on each of two checks. With a factor z marking each misread bit, Apoly counts the patterns that make this message wrong; cnt is their total probability.
-/

open Real

namespace PolynomialIdentitiesForTheMessageError

/-- With O = 3z + z³ and E = 1 + 3z² counting odd and even error patterns on three leaves, the terms for two wrong checks, (1+z)O², and for a misread root with one wrong check, 2zOE, sum to 15z² + 9z³ + 26z⁴ + 6z⁵ + 7z⁶ + z⁷. -/
theorem failing_pattern_polynomial_expansion (z Apoly : ℝ) (hz : 0 < z)
    (eApoly : Apoly = 15 * z ^ 2 + 9 * z ^ 3 + 26 * z ^ 4 + 6 * z ^ 5 + 7 * z ^ 6 + z ^ 7) :
    (1 + z) * (3 * z + z ^ 3) ^ 2 + 2 * z * (3 * z + z ^ 3) * (1 + 3 * z ^ 2) = Apoly := by
  subst eApoly
  ring

/-- Weighting each failing seven-bit pattern with w errors by p^w(1−p)^(7−w), where p = (1−r)/2, gives the total 1/2 − r/4 − r³/2 + r⁷/4. -/
theorem first_round_error_in_terms_of_r (r : ℝ) (hr : 0 < r) :
    15 * ((1 - r) / 2) ^ 2 * (1 - (1 - r) / 2) ^ 5 + 9 * ((1 - r) / 2) ^ 3 * (1 - (1 - r) / 2) ^ 4 + 26 * ((1 - r) / 2) ^ 4 * (1 - (1 - r) / 2) ^ 3 + 6 * ((1 - r) / 2) ^ 5 * (1 - (1 - r) / 2) ^ 2 + 7 * ((1 - r) / 2) ^ 6 * (1 - (1 - r) / 2) + ((1 - r) / 2) ^ 7 = 1 / 2 - r / 4 - r ^ 3 / 2 + r ^ 7 / 4 := by
  ring

/-- With check-message error q = 3x(1−x)² + x³, the majority-vote error q² + 2pq(1−q) equals f(x;p) for the (3,4) code. -/
theorem majority_error_eq_recursion_3_4 (x p f4 : ℝ) (hx : 0 < x) (hp : 0 < p)
    (ef4 : f4 = p - p * ((1 + (1 - 2 * x) ^ 3) / 2) ^ 2 + (1 - p) * ((1 - (1 - 2 * x) ^ 3) / 2) ^ 2) :
    (3 * x * (1 - x) ^ 2 + x ^ 3) ^ 2 + 2 * p * (3 * x * (1 - x) ^ 2 + x ^ 3) * (1 - (3 * x * (1 - x) ^ 2 + x ^ 3)) = f4 := by
  subst ef4
  ring

/-- The total probability of the failing seven-bit patterns equals f(p;p), the first step of the recursion for the (3,4) code. -/
theorem pattern_count_eq_first_recursion_step_3_4 (p cnt : ℝ) (hp : 0 < p)
    (ecnt : cnt = 15 * p ^ 2 * (1 - p) ^ 5 + 9 * p ^ 3 * (1 - p) ^ 4 + 26 * p ^ 4 * (1 - p) ^ 3 + 6 * p ^ 5 * (1 - p) ^ 2 + 7 * p ^ 6 * (1 - p) + p ^ 7) :
    cnt = p - p * ((1 + (1 - 2 * p) ^ 3) / 2) ^ 2 + (1 - p) * ((1 - (1 - 2 * p) ^ 3) / 2) ^ 2 := by
  subst ecnt
  ring

/-- For the (4,8) code, with q = (1 − (1−2x)⁷)/2, the term p(1 − (1−q)³) for a misread bit left uncorrected and the term (1−p)q³ for a correctly read bit overruled sum to f(x;p). -/
theorem two_error_cases_sum_to_recursion_4_8 (x p f48 : ℝ) (hx : 0 < x) (hp : 0 < p)
    (ef48 : f48 = p - p * ((1 + (1 - 2 * x) ^ 7) / 2) ^ 3 + (1 - p) * ((1 - (1 - 2 * x) ^ 7) / 2) ^ 3) :
    p * (1 - (1 - (1 - (1 - 2 * x) ^ 7) / 2) ^ 3) + (1 - p) * ((1 - (1 - 2 * x) ^ 7) / 2) ^ 3 = f48 := by
  subst ef48
  ring

/-- The break-even polynomial r⁶ − 2r² + 1 of the (3,4) code factors as (r² − 1)(r⁴ + r² − 1). -/
theorem break_even_polynomial_factorization_3_4 (r : ℝ) (hr : 0 < r) :
    r ^ 6 - 2 * r ^ 2 + 1 = (r ^ 2 - 1) * (r ^ 4 + r ^ 2 - 1) := by
  ring

end PolynomialIdentitiesForTheMessageError
